import Mathlib

/-!
# Band-centre speed and delay in a chain of coupled ring resonators

Light travels along an infinite periodic chain of identical lossless rings. Adjacent rings are joined by reflectionless point couplers, which sit half a circumference apart on each ring. The field coupling and the group velocity in the ring waveguide are taken as constant over the bands considered. The symbol b is the full width of a pass band and f is the free spectral range, the distance between successive band centres; both are ordinary frequencies. In this model the field coupling is sin(πb/(2f)). The expression 2f·sin(πb/(2f)) is the speed at band centre divided by the period of the chain, that is, the number of rings passed per unit time. Its reciprocal is the band-centre delay per ring. The theorems give derivatives of these two quantities with respect to b or f.
-/

open Real

namespace BandCentreSpeedAndDelayIn

/-- At fixed bandwidth b, the derivative of the band-centre speed (in chain periods per unit time) with respect to the free spectral range f is 2(sin x − x cos x), where x = πb/(2f). -/
theorem deriv_band_centre_speed_wrt_free_spectral_range (b f : ℝ) (hb : 0 < b) (hf : 0 < f) :
    deriv (fun f ↦ 2 * f * sin (π * b / (2 * f))) f = 2 * (sin (π * b / (2 * f)) - π * b / (2 * f) * cos (π * b / (2 * f))) := by
  have hder : HasDerivAt (fun f ↦ 2 * f * sin (π * b / (2 * f))) _ f :=
    ((hasDerivAt_id' _).const_mul 2).fun_mul ((hasDerivAt_const _ (π * b)).fun_div ((hasDerivAt_id' _).const_mul 2) (by positivity)).sin
  rw [hder.deriv]
  field_simp
  ring

/-- At fixed free spectral range f, the derivative of the band-centre speed (in chain periods per unit time) with respect to the bandwidth b is π cos(πb/(2f)). -/
theorem deriv_band_centre_speed_wrt_bandwidth (b f : ℝ) (hb : 0 < b) (hf : 0 < f) :
    deriv (fun b ↦ 2 * f * sin (π * b / (2 * f))) b = π * cos (π * b / (2 * f)) := by
  have hder : HasDerivAt (fun b ↦ 2 * f * sin (π * b / (2 * f))) _ b :=
    (((hasDerivAt_id' _).const_mul π).div_const (2 * f)).sin.const_mul (2 * f)
  rw [hder.deriv]
  field_simp

/-- At fixed free spectral range f, the derivative of the band-centre delay per ring with respect to the bandwidth b is the delay itself times −(π/(2f)) cot(πb/(2f)), provided the field coupling sin(πb/(2f)) is not zero. -/
theorem deriv_delay_per_ring_wrt_bandwidth (b f : ℝ) (hb : 0 < b) (hf : 0 < f) (hne : 2 * f * sin (π * b / (2 * f)) ≠ 0)
    (hne1 : sin (π * b / (2 * f)) ≠ 0) :
    deriv (fun b ↦ 1 / (2 * f * sin (π * b / (2 * f)))) b = (-π) / (2 * f) * cos (π * b / (2 * f)) / sin (π * b / (2 * f)) / (2 * f * sin (π * b / (2 * f))) := by
  have hder : HasDerivAt (fun b ↦ 1 / (2 * f * sin (π * b / (2 * f)))) _ b :=
    (hasDerivAt_const _ 1).fun_div ((((hasDerivAt_id' _).const_mul π).div_const (2 * f)).sin.const_mul (2 * f)) hne
  rw [hder.deriv]
  field_simp
  ring

end BandCentreSpeedAndDelayIn
